import Mathlib

/-!
# Variance of the extrapolated log-lifetime in a two-temperature retention bake

Memory units are baked at absolute temperatures T1 < T2 to estimate their lifetime (time to a fixed threshold-voltage loss) at the use temperature Tu < T1. The mean log-lifetime is taken as linear in 1/(kT) (Arrhenius law), and log-lifetimes as independent, with the same variance s² at both bakes. The line through the sample means ȳ₁, ȳ₂ gives the estimate (1 + r)ȳ₁ − rȳ₂ at Tu, where r is the extrapolation ratio (1/Tu − 1/T1)/(1/T1 − 1/T2). The symbol rT denotes this ratio written as T2(T1 − Tu)/(Tu(T2 − T1)). Of N units, the fraction w is baked at T1 and 1 − w at T2. With V the variance of the estimate, the normalized variance Q = NV/s² is (1 + r)²/w + r²/(1 − w). Its minimum over continuous w between 0 and 1 is (1 + 2r)².
-/

open Real

namespace VarianceOfTheExtrapolatedLogLifetime

/-- The ratio of inverse-temperature differences (1/Tu − 1/T1)/(1/T1 − 1/T2) equals rT = T2(T1 − Tu)/(Tu(T2 − T1)). -/
theorem extrapolation_ratio_in_temperatures (Tu T1 T2 rT : ℝ) (hTu : 0 < Tu) (hT1 : 0 < T1) (hT2 : 0 < T2) (hne : Tu * (T2 - T1) ≠ 0)
    (hne1 : 1 / T1 - 1 / T2 ≠ 0) (erT : rT = T2 * (T1 - Tu) / (Tu * (T2 - T1))) :
    (1 / Tu - 1 / T1) / (1 / T1 - 1 / T2) = rT := by
  subst erT
  field_simp

/-- The normalized variance Q = (1 + r)²/w + r²/(1 − w) equals (1 + 2r)²[1 + (w − w*)²/(w(1 − w))], where w* = (1 + r)/(1 + 2r). -/
theorem normalized_variance_completed_square (r w Q : ℝ) (hr : 0 < r) (hw : 0 < w) (hne : 1 - w ≠ 0) (hne1 : w * (1 - w) ≠ 0)
    (eQ : Q = (1 + r) ^ 2 / w + r ^ 2 / (1 - w)) :
    Q = (1 + 2 * r) ^ 2 * (1 + (w - (1 + r) / (1 + 2 * r)) ^ 2 / (w * (1 - w))) := by
  subst eQ
  field_simp
  ring

/-- With the fraction w = (1 + r)/(1 + 2r) of the units in the cooler bake, the normalized variance equals (1 + 2r)². -/
theorem normalized_variance_at_optimal_fraction (r : ℝ) (hr : 0 < r) (hne : 1 - (1 + r) / (1 + 2 * r) ≠ 0) :
    (1 + r) ^ 2 / ((1 + r) / (1 + 2 * r)) + r ^ 2 / (1 - (1 + r) / (1 + 2 * r)) = (1 + 2 * r) ^ 2 := by
  grind

/-- The factor 1 + 2rT equals 2·T1·T2/(Tu(T2 − T1)) minus the term (T1 + T2)/(T2 − T1), which does not contain the use temperature. -/
theorem one_add_two_ratio_split_for_use_temperature (Tu T1 T2 rT : ℝ) (hTu : 0 < Tu) (hT1 : 0 < T1) (hT2 : 0 < T2) (hne : Tu * (T2 - T1) ≠ 0)
    (hne1 : T2 - T1 ≠ 0) (erT : rT = T2 * (T1 - Tu) / (Tu * (T2 - T1))) :
    1 + 2 * rT = 2 * T1 * T2 / (Tu * (T2 - T1)) - (T1 + T2) / (T2 - T1) := by
  subst erT
  field_simp
  ring

/-- The factor 1 + 2rT equals 2·T2(T2 − Tu)/(Tu(T2 − T1)) minus the term (2·T2 − Tu)/Tu, which does not contain the cooler bake temperature. -/
theorem one_add_two_ratio_split_for_cooler_bake (Tu T1 T2 rT : ℝ) (hTu : 0 < Tu) (hT1 : 0 < T1) (hT2 : 0 < T2) (hne : Tu * (T2 - T1) ≠ 0)
    (erT : rT = T2 * (T1 - Tu) / (Tu * (T2 - T1))) :
    1 + 2 * rT = 2 * T2 * (T2 - Tu) / (Tu * (T2 - T1)) - (2 * T2 - Tu) / Tu := by
  subst erT
  grind

/-- The factor 1 + 2rT equals 2·T1(T1 − Tu)/(Tu(T2 − T1)) plus the term (2·T1 − Tu)/Tu, which does not contain the hotter bake temperature. -/
theorem one_add_two_ratio_split_for_hotter_bake (Tu T1 T2 rT : ℝ) (hTu : 0 < Tu) (hT1 : 0 < T1) (hT2 : 0 < T2) (hne : Tu * (T2 - T1) ≠ 0)
    (erT : rT = T2 * (T1 - Tu) / (Tu * (T2 - T1))) :
    1 + 2 * rT = 2 * T1 * (T1 - Tu) / (Tu * (T2 - T1)) + (2 * T1 - Tu) / Tu := by
  subst erT
  grind

/-- With both bake temperatures fixed, the derivative of the optimal normalized variance (1 + 2rT)² with respect to Tu, taken at Tu = T1, is −4·T2/(T1(T2 − T1)). -/
theorem optimal_variance_deriv_use_temperature_at_cooler_bake (T1 T2 : ℝ) (hT1 : 0 < T1) (hT2 : 0 < T2) (hne : T1 * (T2 - T1) ≠ 0) :
    deriv (fun Tu ↦ (1 + 2 * (T2 * (T1 - Tu) / (Tu * (T2 - T1)))) ^ 2) T1 = (-4) * T2 / (T1 * (T2 - T1)) := by
  have hder : HasDerivAt (fun Tu ↦ (1 + 2 * (T2 * (T1 - Tu) / (Tu * (T2 - T1)))) ^ 2) _ T1 :=
    ((((((hasDerivAt_id' _).const_sub T1).const_mul T2).fun_div ((hasDerivAt_id' _).mul_const (T2 - T1)) (by positivity)).const_mul 2).const_add 1).fun_pow 2
  rw [hder.deriv]
  field_simp
  ring

/-- With Tu and T2 fixed, the derivative of the optimal normalized variance (1 + 2rT)² with respect to T1, taken at T1 = Tu, is 4·T2/(Tu(T2 − Tu)). -/
theorem optimal_variance_deriv_cooler_bake_at_use_temperature (Tu T2 : ℝ) (hTu : 0 < Tu) (hT2 : 0 < T2) (hne : Tu * (T2 - Tu) ≠ 0) :
    deriv (fun T1 ↦ (1 + 2 * (T2 * (T1 - Tu) / (Tu * (T2 - T1)))) ^ 2) Tu = 4 * T2 / (Tu * (T2 - Tu)) := by
  have hder : HasDerivAt (fun T1 ↦ (1 + 2 * (T2 * (T1 - Tu) / (Tu * (T2 - T1)))) ^ 2) _ Tu :=
    ((((((hasDerivAt_id' _).sub_const Tu).const_mul T2).fun_div (((hasDerivAt_id' _).const_sub T2).const_mul Tu) (by positivity)).const_mul 2).const_add 1).fun_pow 2
  rw [hder.deriv]
  grind

/-- With the units split equally between the two bakes (w = 1/2), the normalized variance equals (1 + 2r)² + 1. -/
theorem normalized_variance_at_equal_split (r : ℝ) (hr : 0 < r) :
    (1 + r) ^ 2 / (1 / 2) + r ^ 2 / (1 - 1 / 2) = (1 + 2 * r) ^ 2 + 1 := by
  ring

end VarianceOfTheExtrapolatedLogLifetime
